import Mathlib

/-!
# Twists of the Wilson–Fisher currents and of φ² in d = 4 − ε

Consider the one-component φ⁴ Wilson–Fisher fixed point in d = 4 − ε dimensions. In the theorems, x is ε and w is the spin ℓ of the current φ∂^ℓφ (physically 2, 4, …); both are positive reals. Twist is dimension minus spin.

The following are taken as given. To order ε², φ has dimension Δ = 1 − x/2 + γ_φ, and a current has twist 2Δ + γ_ℓ, where φ² exchange gives γ_ℓ = −x²/(9w(w+1)). Conservation of the stress tensor (spin 2, twist d − 2) fixes γ_φ = x²/108, so 2γ_φ = x²/54. To first order, 2Δ = 2 − x. An assumed continuation of the exchange formula to spin zero yields a quadratic equation with roots γ = x/3 and γ = 2x/3; the first corresponds to φ². The theorems check algebraic identities among these truncated expressions.
-/

open Real

namespace TwistsOfTheWilsonFisherCurrents

/-- With γ_φ = ε²/108 and γ₂ = −ε²/(9·2·3), the spin-2 twist 2Δ + γ₂ equals 2 − ε, the conserved value d − 2. -/
theorem spin_two_twist_eq_conserved_value (x : ℝ) (hx : 0 < x) :
    2 * (1 - x / 2 + x ^ 2 / 108) - x ^ 2 / (9 * 2 * 3) = 2 - x := by
  ring

/-- The order-ε² excess of a current's twist over d − 2, namely 2γ_φ + γ_ℓ = ε²/54 − ε²/(9ℓ(ℓ+1)), equals (ε²/54)(ℓ − 2)(ℓ + 3)/(ℓ(ℓ+1)). -/
theorem current_twist_excess_factorization (x w : ℝ) (hx : 0 < x) (hw : 0 < w) :
    x ^ 2 / 54 - x ^ 2 / (9 * w * (w + 1)) = x ^ 2 / 54 * (w - 2) * (w + 3) / (w * (w + 1)) := by
  field_simp
  ring

/-- The two first-order spin-zero dimensions, 2 − ε + ε/3 (that of φ²) and 2 − ε + 2ε/3, add up to d = 4 − ε. -/
theorem spin_zero_dimensions_sum_to_spacetime_dimension (x : ℝ) (hx : 0 < x) :
    2 - x + x / 3 + (2 - x + 2 * x / 3) = 4 - x := by
  ring

end TwistsOfTheWilsonFisherCurrents
